import Mathlib

/-!
# Impurity content of a metal film grown in a residual gas

A metal film grows in a residual gas. Molecules stick only on empty sites and can desorb, arriving metal buries them at random, and fresh metal is bare. The steady impurity content, in molecules per film atom, is taken as Cs = xs/(1 + ds + xs/qs). Here xs is the sticking rate on a bare surface divided by the arrival rate of metal atoms, both per unit area; qs is the number of adsorption sites per surface metal atom; and ds is the desorption rate constant times the arrival time of one metal monolayer. The growth rate r is the thickness of clean metal deposited per unit time. With rx = r·xs and rd = r·ds, which do not depend on r, the content is written CR = rx/(r + rd + rx/qs).
-/

open Real

namespace ImpurityContentOfAMetalFilm

/-- Putting xs = rx/r and ds = rd/r into the formula for the impurity content gives CR = rx/(r + rd + rx/qs). -/
theorem impurity_content_in_terms_of_growth_rate (qs r rx rd CR : ℝ) (hqs : 0 < qs) (hr : 0 < r) (hrx : 0 < rx) (hrd : 0 < rd)
    (eCR : CR = rx / (r + rd + rx / qs)) :
    rx / r / (1 + rd / r + rx / r / qs) = CR := by
  subst eCR
  field_simp

/-- The derivative of the impurity content with respect to the growth rate r, at fixed rx, rd and qs, equals −rx/(rd + rx/qs)² at r = 0. -/
theorem deriv_impurity_content_at_zero_growth_rate (qs rx rd : ℝ) (hqs : 0 < qs) (hrx : 0 < rx) (hrd : 0 < rd) (hne : 0 + rd + rx / qs ≠ 0) :
    deriv (fun r ↦ rx / (r + rd + rx / qs)) 0 = (-rx) / (rd + rx / qs) ^ 2 := by
  have hder : HasDerivAt (fun r ↦ rx / (r + rd + rx / qs)) _ 0 :=
    (hasDerivAt_const _ rx).fun_div (((hasDerivAt_id' _).add_const rd).add_const (rx / qs)) (by positivity)
  rw [hder.deriv]
  ring

/-- The derivative of the impurity content with respect to the desorption parameter ds, at fixed xs and qs, equals −xs/(1 + xs/qs)² at ds = 0. -/
theorem deriv_impurity_content_at_zero_desorption (xs qs : ℝ) (hxs : 0 < xs) (hqs : 0 < qs) (hne : 1 + 0 + xs / qs ≠ 0) :
    deriv (fun ds ↦ xs / (1 + ds + xs / qs)) 0 = (-xs) / (1 + xs / qs) ^ 2 := by
  have hder : HasDerivAt (fun ds ↦ xs / (1 + ds + xs / qs)) _ 0 :=
    (hasDerivAt_const _ xs).fun_div (((hasDerivAt_id' _).const_add 1).add_const (xs / qs)) (by positivity)
  rw [hder.deriv]
  ring

/-- The derivative of ln Cs with respect to ln xs, at fixed ds and qs, is (1 + ds)/(1 + ds + xs/qs). -/
theorem local_exponent_of_impurity_content_in_xs (xs qs ds Cs : ℝ) (hxs : 0 < xs) (hqs : 0 < qs) (hds : 0 < ds)
    (eCs : Cs = xs / (1 + ds + xs / qs)) :
    xs * deriv (fun xs ↦ xs / (1 + ds + xs / qs)) xs / Cs = (1 + ds) / (1 + ds + xs / qs) := by
  subst eCs
  have hder : HasDerivAt (fun xs ↦ xs / (1 + ds + xs / qs)) _ xs :=
    (hasDerivAt_id' _).fun_div (((hasDerivAt_id' _).div_const qs).const_add (1 + ds)) (by positivity)
  rw [hder.deriv]
  field_simp
  ring

end ImpurityContentOfAMetalFilm
